import Mathlib

/-!
# Terminal charges and transcapacitance of a MOSFET

An n-channel MOSFET is modelled as a charge sheet in the gradual-channel approximation, with drift at constant mobility, constant threshold voltage V_T and body charge, and quasi-static charges whose constant parts are dropped. With gate, source and drain voltages V_G, V_S, V_D, the overdrives at the source and drain ends are a = V_G − V_T − V_S and b = max(V_G − V_T − V_D, 0). Saturation means b = 0, and eta = b/a.

Let C₀ be the oxide capacitance per area times channel width and length. Then qG, qD, qS are the gate, drain and source charges Q_G, Q_D, Q_S divided by C₀. Likewise fgd, fdg, fcm are C_gd = −∂Q_G/∂V_D, C_dg = −∂Q_D/∂V_G and the transcapacitance C_m = C_dg − C_gd divided by C₀. Below saturation, C_gd = ∂Q_G/∂b. The closed forms of the charges and of C_dg are taken as given.
-/

open Real

namespace TerminalChargesAndTranscapacitanceOfA

/-- For a > 0 and b > 0, the closed-form gate charge equals minus the sum of the closed-form source and drain charges. -/
theorem gate_charge_balances_source_and_drain_charges (a b qD qG qS : ℝ) (ha : 0 < a) (hb : 0 < b)
    (eqD : qD = (-(2 / 15)) * (2 * a ^ 3 + 4 * a ^ 2 * b + 6 * a * b ^ 2 + 3 * b ^ 3) / (a + b) ^ 2)
    (eqG : qG = 2 / 3 * (a ^ 2 + a * b + b ^ 2) / (a + b))
    (eqS : qS = (-(2 / 15)) * (2 * b ^ 3 + 4 * b ^ 2 * a + 6 * b * a ^ 2 + 3 * a ^ 3) / (a + b) ^ 2) :
    qG = -(qS + qD) := by
  subst eqS eqG eqD
  field_simp
  ring

/-- For a > 0 and b > 0, the derivative of Q_G/C₀ with respect to b at fixed a, which is C_gd/C₀, equals (2/3)·eta·(2 + eta)/(1 + eta)² with eta = b/a. -/
theorem gate_charge_derivative_in_drain_overdrive (a b : ℝ) (ha : 0 < a) (hb : 0 < b) :
    deriv (fun b ↦ 2 / 3 * (a ^ 2 + a * b + b ^ 2) / (a + b)) b = 2 / 3 * (b / a) * (2 + b / a) / (1 + b / a) ^ 2 := by
  have hder : HasDerivAt (fun b ↦ 2 / 3 * (a ^ 2 + a * b + b ^ 2) / (a + b)) _ b :=
    (((((hasDerivAt_id' _).const_mul a).const_add (a ^ 2)).fun_add ((hasDerivAt_id' _).fun_pow 2)).const_mul (2 / 3)).fun_div ((hasDerivAt_id' _).const_add a) (by positivity)
  rw [hder.deriv]
  field_simp
  ring

/-- For eta > 0, the expression for C_dg/C₀ minus that for C_gd/C₀ gives C_m/C₀ = (4/15)(1 − eta)(1 + 3·eta + eta²)/(1 + eta)³. -/
theorem transcapacitance_closed_form (eta fcm fdg fgd : ℝ) (heta : 0 < eta)
    (efcm : fcm = 4 / 15 * (1 - eta) * (1 + 3 * eta + eta ^ 2) / (1 + eta) ^ 3)
    (efdg : fdg = 2 / 15 * (2 + 14 * eta + 11 * eta ^ 2 + 3 * eta ^ 3) / (1 + eta) ^ 3)
    (efgd : fgd = 2 / 3 * eta * (2 + eta) / (1 + eta) ^ 2) :
    fdg - fgd = fcm := by
  subst efgd efdg efcm
  field_simp
  ring

/-- In saturation (b = 0, a > 0), the expression for Q_G/C₀ reduces to 2a/3. -/
theorem gate_charge_in_saturation (a : ℝ) (ha : 0 < a) (hne : a + 0 ≠ 0) :
    2 / 3 * (a ^ 2 + a * 0 + 0 ^ 2) / (a + 0) = 2 * a / 3 := by
  field_simp
  ring

/-- In saturation (b = 0, a > 0), the expression for Q_D/C₀ reduces to −4a/15. -/
theorem drain_charge_in_saturation (a : ℝ) (ha : 0 < a) (hne : (a + 0) ^ 2 ≠ 0) :
    (-(2 / 15)) * (2 * a ^ 3 + 4 * a ^ 2 * 0 + 6 * a * 0 ^ 2 + 3 * 0 ^ 3) / (a + 0) ^ 2 = (-4) * a / 15 := by
  field_simp
  ring

/-- In saturation (b = 0, a > 0), the expression for Q_S/C₀ reduces to −2a/5. -/
theorem source_charge_in_saturation (a : ℝ) (ha : 0 < a) (hne : (a + 0) ^ 2 ≠ 0) :
    (-(2 / 15)) * (2 * 0 ^ 3 + 4 * 0 ^ 2 * a + 6 * 0 * a ^ 2 + 3 * a ^ 3) / (a + 0) ^ 2 = (-2) * a / 5 := by
  field_simp
  ring

end TerminalChargesAndTranscapacitanceOfA
